import Mathlib

/-!
# Grid errors in a computed dopant diffusion profile

A dopant diffuses along a line with constant diffusivity DD, and a finite-difference solver with node spacing hh starts the whole dose on one node. The step ratio rr is DD·Δt/hh², with Δt the time step. The exact profile is a Gaussian of standard deviation sg = √(2·DD·t) after time t. The junction is where the dopant concentration equals a uniform background doping of opposite type, and uu is its exact distance from the starting node divided by sg. The leading error of the computed junction depth is taken to be e·t·(uu⁴ − 6uu² + 3)/(sg³·uu), with e = DD·hh²/12 for the Crank-Nicolson scheme. For reading values between nodes, xx is the position of the reading and aa·hh its distance from the node on its left.
-/

open Real

namespace GridErrorsInAComputedDopant

/-- For one explicit time step from a single node, the fourth moment 2rr minus three times the squared variance (2rr)², in units of hh⁴, equals 24(rr/12 − rr²/2). The bracket is the coefficient of (k·hh)⁴ in the logarithm of the factor by which the step multiplies a wave of wave number k. -/
theorem explicit_step_fourth_cumulant (rr : ℝ) (hrr : 0 < rr) :
    2 * rr - 3 * (2 * rr) ^ 2 = 24 * (rr / 12 - rr ^ 2 / 2) := by
  ring

/-- With e = DD·hh²/12 and t = sg²/(2·DD), the leading error of the junction depth equals hh²(uu⁴ − 6uu² + 3)/(24·sg·uu), in which DD no longer appears. -/
theorem crank_nicolson_junction_shift (hh sg uu DD : ℝ) (hhh : 0 < hh) (hsg : 0 < sg) (huu : 0 < uu) (hDD : 0 < DD) :
    DD * hh ^ 2 / 12 * (sg ^ 2 / (2 * DD)) * (uu ^ 4 - 6 * uu ^ 2 + 3) / (sg ^ 3 * uu) = hh ^ 2 * (uu ^ 4 - 6 * uu ^ 2 + 3) / (24 * sg * uu) := by
  field_simp
  ring

/-- A straight line through the values of the square function at the nodes xx − aa·hh and xx + (1 − aa)·hh, read at xx, differs from xx² by aa(1 − aa)hh². -/
theorem linear_interpolation_excess_of_square (xx hh aa : ℝ) (hxx : 0 < xx) (hhh : 0 < hh) (haa : 0 < aa) :
    (1 - aa) * (xx - aa * hh) ^ 2 + aa * (xx + (1 - aa) * hh) ^ 2 - xx ^ 2 = aa * (1 - aa) * hh ^ 2 := by
  ring

end GridErrorsInAComputedDopant
